import Mathlib

/-!
# Void nucleation time in a semi-infinite metal line under electromigration

A metal line is closed to atoms at its cathode end and extends without limit from there. Its hydrostatic stress is uniform when a constant current is switched on. The stress at the closed end then rises by 2G√(κt/π) in time t, with constant stress diffusivity κ and electromigration gradient G. A void nucleates when this stress reaches a critical value.

Ds is the atomic diffusivity, Bs the modulus (stress rise per fractional loss of atoms), Os the atomic volume and Ts the thermal energy kT. js is the magnitude of the current density, and ws is the electromigration force on an atom divided by js. The initial stress is sa, the critical stress sb, and ds is the critical minus the initial stress. tsym is the nucleation time.
-/

open Real

namespace VoidNucleationTimeInASemi

/-- With the gradient G = ws·js/Os and the stress diffusivity κ = Ds·Bs·Os/Ts, the nucleation time π·ds²/(4·G²·κ) equals π·Ts·Os·ds²/(4·Ds·Bs·(ws·js)²). -/
theorem nucleation_time_in_material_parameters (Ds Bs Os Ts ws js ds tsym : ℝ) (hDs : 0 < Ds) (hBs : 0 < Bs) (hOs : 0 < Os)
    (hTs : 0 < Ts) (hws : 0 < ws) (hjs : 0 < js) (hds : 0 < ds)
    (etsym : tsym = π * Ts * Os * ds ^ 2 / (4 * Ds * Bs * (ws * js) ^ 2)) :
    π * ds ^ 2 / (4 * (ws * js / Os) ^ 2 * (Ds * Bs * Os / Ts)) = tsym := by
  subst etsym
  field_simp

/-- The negative derivative of the logarithm of the nucleation time with respect to the logarithm of the current density is 2, with all other quantities held fixed. -/
theorem current_exponent_of_nucleation_time_eq_two (Ds Bs Os Ts ws js ds tsym : ℝ) (hDs : 0 < Ds) (hBs : 0 < Bs) (hOs : 0 < Os)
    (hTs : 0 < Ts) (hws : 0 < ws) (hjs : 0 < js) (hds : 0 < ds)
    (etsym : tsym = π * Ts * Os * ds ^ 2 / (4 * Ds * Bs * (ws * js) ^ 2)) :
    (-js) * deriv (fun js ↦ π * Ts * Os * ds ^ 2 / (4 * Ds * Bs * (ws * js) ^ 2)) js / tsym = 2 := by
  subst etsym
  have hder : HasDerivAt (fun js ↦ π * Ts * Os * ds ^ 2 / (4 * Ds * Bs * (ws * js) ^ 2)) _ js :=
    (hasDerivAt_const _ (π * Ts * Os * ds ^ 2)).fun_div ((((hasDerivAt_id' _).const_mul ws).fun_pow 2).const_mul (4 * Ds * Bs)) (by positivity)
  rw [hder.deriv]
  field_simp
  ring

/-- The negative derivative of the logarithm of (sb − sa)² with respect to the logarithm of the initial stress sa is 2·sa/(sb − sa), with the critical stress sb held fixed. -/
theorem log_sensitivity_of_squared_stress_rise_to_initial_stress (sa sb : ℝ) (hsa : 0 < sa) (hsb : 0 < sb) (hne : (sb - sa) ^ 2 ≠ 0) (hne1 : sb - sa ≠ 0) :
    (-sa) * deriv (fun sa ↦ (sb - sa) ^ 2) sa / (sb - sa) ^ 2 = 2 * sa / (sb - sa) := by
  have hder : HasDerivAt (fun sa ↦ (sb - sa) ^ 2) _ sa :=
    ((hasDerivAt_id' _).const_sub sb).fun_pow 2
  rw [hder.deriv]
  field_simp
  ring

end VoidNucleationTimeInASemi
